import Mathlib

/-!
# Trap emission rates from detailed balance: the Fermi level cancels

A semiconductor such as silicon, in equilibrium at temperature T, contains traps that are either empty or hold one electron. With effective trap level E_t, Fermi level E_F, intrinsic level E_i and Boltzmann constant k, the symbols are x = (E_t − E_i)/kT and y = (E_F − E_i)/kT. The occupied fraction of traps is f₀ = 1/(1 + exp(x − y)). The free carriers are non-degenerate, so the electron and hole densities are n₀ = n_i exp(y) and p₀ = n_i exp(−y), where n_i is the intrinsic density. Detailed balance relates the emission rates e_n, e_p to the capture coefficients c_n, c_p by e_n/c_n = n₀(1 − f₀)/f₀ and e_p/c_p = p₀f₀/(1 − f₀). The theorems are the algebraic steps that simplify these two right-hand sides, each divided by n_i.
-/

open Real

namespace TrapEmissionRatesFromDetailedBalance

/-- The reduced electron density n₀/n_i, multiplied by the empty fraction 1 − f₀ and by 1/f₀, equals exp((E_t − E_i)/kT) for any Fermi level. -/
theorem electron_emission_factor_independent_of_fermi_level (x y : ℝ) :
    exp y * (1 - 1 / (1 + exp (x - y))) * (1 + exp (x - y)) = exp x := by
  simp only [Real.exp_add, Real.exp_sub, Real.exp_neg]
  field_simp
  ring

/-- If the empty fraction 1 − f₀ is nonzero, the reduced hole density p₀/n_i times the ratio f₀/(1 − f₀) of occupied to empty traps equals exp(−(E_t − E_i)/kT), whatever the Fermi level. -/
theorem hole_emission_factor_independent_of_fermi_level (x y : ℝ) (hne : 1 - 1 / (1 + exp (x - y)) ≠ 0) :
    exp (-y) * (1 / (1 + exp (x - y))) / (1 - 1 / (1 + exp (x - y))) = exp (-x) := by
  simp only [Real.exp_add, Real.exp_sub, Real.exp_neg]
  field_simp
  ring

end TrapEmissionRatesFromDetailedBalance
